import Mathlib

/-!
# Oxygen drift around an edge dislocation

Dissolved oxygen drifts in a crystal towards a straight edge dislocation at constant temperature T. Gradient diffusion is neglected. In polar coordinates centred on the dislocation, r is the distance from the line and th the angle from the trace of the slip plane. An oxygen atom has the interaction energy A·sin(th)/r with A > 0, and its drift velocity is −D/(kT) times the gradient of this energy, where D is the diffusion coefficient and k the Boltzmann constant. The symbol B stands for AD/(kT). The stream function of the drift is −B·cos(th)/r. Its streamlines are circles through the dislocation, and d is the diameter of such a circle. Between circles of neighbouring diameters, the flow (area per unit time) per unit difference in diameter is B/d².
-/

open Real

namespace OxygenDriftAroundAnEdgeDislocation

/-- The radial component of the drift velocity, obtained from the radial derivative of the interaction energy, is B·sin(th)/r². -/
theorem radial_drift_velocity_from_energy_gradient (r B th : ℝ) (hr : 0 < r) (hB : 0 < B) :
    (-B) * deriv (fun r ↦ sin th / r) r = B * sin th / r ^ 2 := by
  have hder : HasDerivAt (fun r ↦ sin th / r) _ r :=
    (hasDerivAt_const _ (sin th)).fun_div (hasDerivAt_id' _) (by positivity)
  rw [hder.deriv]
  ring

/-- The angular component of the drift velocity, obtained from the angular derivative of the interaction energy, is −B·cos(th)/r². -/
theorem angular_drift_velocity_from_energy_gradient (r B th : ℝ) (hr : 0 < r) (hB : 0 < B) :
    (-B) * deriv (fun th ↦ sin th / r) th / r = (-B) * cos th / r ^ 2 := by
  have hder : HasDerivAt (fun th ↦ sin th / r) _ th :=
    (hasDerivAt_id' _).sin.div_const r
  rw [hder.deriv]
  ring

/-- The derivative of the stream function with respect to the angle, divided by r, equals the radial drift velocity B·sin(th)/r². -/
theorem radial_drift_velocity_from_stream_function (r B th : ℝ) (hr : 0 < r) (hB : 0 < B) :
    deriv (fun th ↦ (-B) * cos th / r) th / r = B * sin th / r ^ 2 := by
  have hder : HasDerivAt (fun th ↦ (-B) * cos th / r) _ th :=
    ((hasDerivAt_id' _).cos.const_mul (-B)).div_const r
  rw [hder.deriv]
  ring

/-- The negative derivative of the stream function with respect to r equals the angular drift velocity −B·cos(th)/r². -/
theorem angular_drift_velocity_from_stream_function (r B th : ℝ) (hr : 0 < r) (hB : 0 < B) :
    -deriv (fun r ↦ (-B) * cos th / r) r = (-B) * cos th / r ^ 2 := by
  have hder : HasDerivAt (fun r ↦ (-B) * cos th / r) _ r :=
    (hasDerivAt_const _ ((-B) * cos th)).fun_div (hasDerivAt_id' _) (by positivity)
  rw [hder.deriv]
  ring

/-- The derivative of the circle's area with respect to its diameter, divided by the flow per unit diameter B/d², gives the transit time πd³/(2B). -/
theorem transit_time_from_tube_area_and_flow (d B : ℝ) (hd : 0 < d) (hB : 0 < B) :
    deriv (fun d ↦ π * d ^ 2 / 4) d / (B / d ^ 2) = π * d ^ 3 / (2 * B) := by
  have hder : HasDerivAt (fun d ↦ π * d ^ 2 / 4) _ d :=
    (((hasDerivAt_id' _).fun_pow 2).const_mul π).div_const 4
  rw [hder.deriv]
  field_simp
  ring

end OxygenDriftAroundAnEdgeDislocation
